import Mathlib

/-!
# Values of a block characteristic polynomial for the half-filled four-site Hubbard ring

Consider a four-site Hubbard ring with two electrons of each spin and Hamiltonian H₀ + λV. H₀ is nearest-neighbour hopping with matrix element −t, and V counts doubly occupied sites. In the theorems, t > 0 is the hopping amplitude and lam = λ > 0 is the on-site repulsion. The two states of total momentum π in the degenerate level −4t of H₀ give rise to two 3 × 3 blocks of the Hamiltonian with opposite parity. Their characteristic polynomials in the energy E are taken as given:

p₁(E) = E(E − λ)(E − 2λ) − 16t²E + 24t²λ,
p₂(E) = p₁(E) − λ(E − λ)(E − 2λ).

An eigenvalue shared by both blocks would have to be λ or 2λ. The theorems evaluate p₁ at these two energies.
-/

open Real

namespace ValuesOfABlockCharacteristicPolynomial

/-- At the energy E = λ, the characteristic polynomial p₁ of the first block equals 8t²λ. -/
theorem first_block_charpoly_at_coupling (lam t : ℝ) (hlam : 0 < lam) (ht : 0 < t) :
    lam * (lam - lam) * (lam - 2 * lam) - 16 * t ^ 2 * lam + 24 * t ^ 2 * lam = 8 * t ^ 2 * lam := by
  ring

/-- At the energy E = 2λ, the characteristic polynomial p₁ of the first block equals −8t²λ. -/
theorem first_block_charpoly_at_twice_coupling (lam t : ℝ) (hlam : 0 < lam) (ht : 0 < t) :
    2 * lam * (2 * lam - lam) * (2 * lam - 2 * lam) - 16 * t ^ 2 * (2 * lam) + 24 * t ^ 2 * lam = (-8) * t ^ 2 * lam := by
  ring

end ValuesOfABlockCharacteristicPolynomial
